import Mathlib

/-!
# Error of Matthiessen's rule in a two-shell model of a degenerate electron gas

Matthiessen's rule, 1/μ_M = 1/μ₁ + 1/μ₂, estimates the mobility μ from the single-mechanism mobilities μ₁, μ₂. In a degenerate two-dimensional electron gas (charge −e, mass m), two independent elastic scattering rates add at each energy E. Two energy shells replace the thermal window and conduct in parallel with positive weights wp (upper) and wm (lower). Their positive transport rates are ap, am for mechanism 1 and bp, bm for mechanism 2. M1sym = mμ₁/e, M2sym = mμ₂/e and Mtsym = mμ/e are taken as sums of weight/rate over the shells. Abbreviations: Asym = wp·am + wm·ap, Bsym = wp·bm + wm·bp, Dsym = ap·bm − am·bp. At the Fermi energy, pv is mechanism 1's share of the total rate, and ra, rb are the exponents d(ln τ)/d(ln E) of the two mechanisms' transport times τ.
-/

open Real

namespace ErrorOfMatthiessenSRuleIn

/-- With mechanism 1 alone, the two-shell mobility satisfies mμ₁/e = Asym/(ap·am). -/
theorem two_shell_mobility_first_mechanism (ap am wp wm Asym M1sym : ℝ) (hap : 0 < ap) (ham : 0 < am) (hwp : 0 < wp) (hwm : 0 < wm)
    (eAsym : Asym = wp * am + wm * ap) (eM1sym : M1sym = wp / ap + wm / am) :
    M1sym = Asym / (ap * am) := by
  subst eM1sym eAsym
  field_simp

/-- With mechanism 2 alone, the two-shell mobility satisfies mμ₂/e = Bsym/(bp·bm). -/
theorem two_shell_mobility_second_mechanism (bp bm wp wm Bsym M2sym : ℝ) (hbp : 0 < bp) (hbm : 0 < bm) (hwp : 0 < wp) (hwm : 0 < wm)
    (eBsym : Bsym = wp * bm + wm * bp) (eM2sym : M2sym = wp / bp + wm / bm) :
    M2sym = Bsym / (bp * bm) := by
  subst eM2sym eBsym
  field_simp

/-- When the rates of both mechanisms add on each shell, mμ/e equals Asym + Bsym divided by the product of the two shells' total rates. -/
theorem two_shell_mobility_both_mechanisms (ap am bp bm wp wm Asym Bsym Mtsym : ℝ) (hap : 0 < ap) (ham : 0 < am) (hbp : 0 < bp)
    (hbm : 0 < bm) (hwp : 0 < wp) (hwm : 0 < wm) (eAsym : Asym = wp * am + wm * ap)
    (eBsym : Bsym = wp * bm + wm * bp) (eMtsym : Mtsym = wp / (ap + bp) + wm / (am + bm)) :
    Mtsym = (Asym + Bsym) / ((ap + bp) * (am + bm)) := by
  subst eMtsym eBsym eAsym
  field_simp
  ring

/-- The part of the reciprocal mobility that Matthiessen's rule misses in the two-shell model, (e/m)(1/μ − 1/μ₁ − 1/μ₂), equals the product of ap·Bsym − bp·Asym and bm·Asym − am·Bsym divided by Asym·Bsym·(Asym + Bsym). -/
theorem missed_reciprocal_mobility_factored (ap am bp bm wp wm Asym Bsym M1sym M2sym Mtsym : ℝ) (hap : 0 < ap) (ham : 0 < am)
    (hbp : 0 < bp) (hbm : 0 < bm) (hwp : 0 < wp) (hwm : 0 < wm)
    (eAsym : Asym = wp * am + wm * ap) (eBsym : Bsym = wp * bm + wm * bp)
    (eM1sym : M1sym = wp / ap + wm / am) (eM2sym : M2sym = wp / bp + wm / bm)
    (eMtsym : Mtsym = wp / (ap + bp) + wm / (am + bm)) :
    1 / Mtsym - 1 / M1sym - 1 / M2sym = (ap * Bsym - bp * Asym) * (bm * Asym - am * Bsym) / (Asym * Bsym * (Asym + Bsym)) := by
  subst eMtsym eM2sym eM1sym eBsym eAsym
  field_simp
  ring

/-- The first factor in the numerator of the missed reciprocal mobility, ap·Bsym − bp·Asym, equals the weight of the upper shell times the determinant of the rates, Dsym. -/
theorem first_factor_eq_upper_weight_mul_rate_determinant (ap am bp bm wp wm Asym Bsym Dsym : ℝ) (hap : 0 < ap) (ham : 0 < am) (hbp : 0 < bp)
    (hbm : 0 < bm) (hwp : 0 < wp) (hwm : 0 < wm) (eAsym : Asym = wp * am + wm * ap)
    (eBsym : Bsym = wp * bm + wm * bp) (eDsym : Dsym = ap * bm - am * bp) :
    ap * Bsym - bp * Asym = wp * Dsym := by
  subst eDsym eBsym eAsym
  ring

/-- The second factor in the numerator of the missed reciprocal mobility, bm·Asym − am·Bsym, equals the weight of the lower shell times the determinant of the rates, Dsym. -/
theorem second_factor_eq_lower_weight_mul_rate_determinant (ap am bp bm wp wm Asym Bsym Dsym : ℝ) (hap : 0 < ap) (ham : 0 < am) (hbp : 0 < bp)
    (hbm : 0 < bm) (hwp : 0 < wp) (hwm : 0 < wm) (eAsym : Asym = wp * am + wm * ap)
    (eBsym : Bsym = wp * bm + wm * bp) (eDsym : Dsym = ap * bm - am * bp) :
    bm * Asym - am * Bsym = wm * Dsym := by
  subst eDsym eBsym eAsym
  ring

/-- In the two-shell model, the fraction 1 − μ/μ_M by which the mobility falls short of Matthiessen's prediction equals wp·wm·Dsym² divided by the product of Asym, Bsym and the two shells' total rates. -/
theorem two_shell_matthiessen_error_closed_form (ap am bp bm wp wm Asym Bsym Dsym M1sym M2sym Mtsym : ℝ) (hap : 0 < ap) (ham : 0 < am)
    (hbp : 0 < bp) (hbm : 0 < bm) (hwp : 0 < wp) (hwm : 0 < wm)
    (eAsym : Asym = wp * am + wm * ap) (eBsym : Bsym = wp * bm + wm * bp)
    (eDsym : Dsym = ap * bm - am * bp) (eM1sym : M1sym = wp / ap + wm / am)
    (eM2sym : M2sym = wp / bp + wm / bm) (eMtsym : Mtsym = wp / (ap + bp) + wm / (am + bm)) :
    1 - Mtsym * (1 / M1sym + 1 / M2sym) = wp * wm * Dsym ^ 2 / (Asym * Bsym * (ap + bp) * (am + bm)) := by
  subst eMtsym eM2sym eM1sym eDsym eBsym eAsym
  field_simp
  ring

/-- With the rate shares pv and 1 − pv as weights, the mean square of the exponents ra and rb minus the square of their mean equals pv(1 − pv)(ra − rb)². -/
theorem rate_weighted_variance_of_exponents (pv ra rb : ℝ) (hpv : 0 < pv) :
    pv * ra ^ 2 + (1 - pv) * rb ^ 2 - (pv * ra + (1 - pv) * rb) ^ 2 = pv * (1 - pv) * (ra - rb) ^ 2 := by
  ring

end ErrorOfMatthiessenSRuleIn
